import Mathlib

/-!
# Alloy composition and flow errors when the growth surface returns one component to the gas

An alloy AₓB₁₋ₓC grows from steady group-III fluxes kᵢ(pᵢ − pᵢˢ), with fixed mass-transfer coefficients kᵢ, supply pressures pᵢ proportional to the source flows, and surface pressures pᵢˢ. The ratio of A to B in the solid equals the ratio of their fluxes. In the theorems, x is the fraction of A at the operating point, and ea is the relative error in the A flow, the B flow being fixed.

For a perfect sink, both surface pressures vanish. Alternatively, only B's vanishes, and A at the surface is in equilibrium with an ideal solid solution. Its surface pressure is then x·p*, where p* is the equilibrium pressure over pure AC at fixed temperature and group-V pressure. The symbol d is the returned fraction of A at the operating point, x·p*/p_A.
-/

open Real

namespace AlloyCompositionAndFlowErrorsWhen

/-- For a perfect sink, a flow error ea changes the A/B ratio in the solid to r = (1 + ea)·x/(1 − x). The derivative of the resulting A fraction r/(1 + r) with respect to ea, at ea = 0, is x(1 − x). -/
theorem perfect_sink_composition_sensitivity (x : ℝ) (hx : 0 < x) (hne : 1 + x / (1 - x) * (1 + 0) ≠ 0) (hne1 : 1 - x ≠ 0) :
    deriv (fun ea ↦ x / (1 - x) * (1 + ea) / (1 + x / (1 - x) * (1 + ea))) 0 = x * (1 - x) := by
  have hder : HasDerivAt (fun ea ↦ x / (1 - x) * (1 + ea) / (1 + x / (1 - x) * (1 + ea))) _ 0 :=
    (((hasDerivAt_id' _).const_add 1).const_mul (x / (1 - x))).fun_div ((((hasDerivAt_id' _).const_add 1).const_mul (x / (1 - x))).const_add 1) (by positivity)
  rw [hder.deriv]
  field_simp
  ring

/-- With the supply ratio k_A·p_A/(k_B·p_B) set to x/((1 − x)(1 − d)) and both flow errors zero, the net A/B flux ratio equals the solid's ratio x/(1 − x). This is stated as their difference plus 1 being equal to 1. -/
theorem operating_point_satisfies_flux_balance_with_return (x d : ℝ) (hx : 0 < x) (hd : 0 < d) (hne : 1 - x ≠ 0) (hne1 : (1 - x) * (1 - d) ≠ 0) :
    x / (1 - x) - x / ((1 - x) * (1 - d)) * (1 + 0 - d * x / x) / (1 + 0) + 1 = 1 := by
  grind

/-- In the linearised flux balance multiplied by 1 − d, the coefficient of Δx/(x(1 − x)), with Δx the composition change, is the sum of the net-flux term 1 − d and the return term d(1 − x). This sum equals 1 − x·d. -/
theorem linearised_flux_balance_coefficient (x d : ℝ) (hx : 0 < x) (hd : 0 < d) :
    1 - d + d * (1 - x) = 1 - x * d := by
  ring

end AlloyCompositionAndFlowErrorsWhen
